import Mathlib

/-!
# Multi-quantum emission from a deep trap: entropy and apparent Arrhenius parameters

A deep trap in a semiconductor is surrounded by L vibrational modes of equal quantum ħω, each able to give it at most one quantum. The trap emits its carrier from the state with y quanta collected, slowly enough to leave the exchange of quanta in balance. So y is also the activation enthalpy in units of ħω. For L ≫ y ≫ 1 the activation entropy in units of k is approximated by y(1 + log(L/y)), with log the natural logarithm.

Further, b = ħω/kT and x = exp(−ħω/kT). The emission rate divided by a constant rate has the logarithm lne. Its part g is independent of y and comes from a factor b⁻², proportional to T², and from the probability (1 + exp(−b))^(−L) that no quantum has been collected. Ea is the apparent activation energy in units of ħω, −d(lne)/db.
-/

open Real

namespace MultiQuantumEmissionFromADeep

/-- The derivative of the approximate activation entropy, in units of k, with respect to the number y of quanta is log(L/y). -/
theorem deriv_activation_entropy_wrt_quanta (y L : ℝ) (hy : 0 < y) (hL : 0 < L) :
    deriv (fun y ↦ y * (1 + log (L / y))) y = log (L / y) := by
  have hder : HasDerivAt (fun y ↦ y * (1 + log (L / y))) _ y :=
    (hasDerivAt_id' _).fun_mul ((((hasDerivAt_const _ L).fun_div (hasDerivAt_id' _) (by positivity)).log (by positivity)).const_add 1)
  rw [hder.deriv]
  field_simp
  ring

/-- For four modes, the statistical weights of the states with zero to four quanta collected, relative to the state with none, add up to (1 + x)⁴. -/
theorem sum_of_ladder_weights_four_modes (x : ℝ) (hx : 0 < x) :
    1 + 4 * x + 6 * x ^ 2 + 4 * x ^ 3 + x ^ 4 = (1 + x) ^ 4 := by
  ring

/-- The apparent activation energy in units of ħω is the activation enthalpy y minus the derivative of g with respect to b. -/
theorem apparent_activation_energy_eq_enthalpy_sub_deriv (y L b Ea : ℝ) (hy : 0 < y) (hL : 0 < L) (hb : 0 < b)
    (eEa : Ea = -deriv (fun b ↦ (-2) * log b - L * log (1 + exp (-b)) + y * (1 + log (L / y)) - y * b) b) :
    Ea = y - deriv (fun b ↦ (-2) * log b - L * log (1 + exp (-b))) b := by
  subst eEa
  have hder1 : HasDerivAt (fun b ↦ (-2) * log b - L * log (1 + exp (-b)) + y * (1 + log (L / y)) - y * b) _ b :=
    (((((hasDerivAt_id' _).log (by positivity)).const_mul (-2)).fun_sub ((((hasDerivAt_id' _).fun_neg.exp.const_add 1).log (by positivity)).const_mul L)).add_const (y * (1 + log (L / y)))).fun_sub ((hasDerivAt_id' _).const_mul y)
  have hder2 : HasDerivAt (fun b ↦ (-2) * log b - L * log (1 + exp (-b))) _ b :=
    (((hasDerivAt_id' _).log (by positivity)).const_mul (-2)).fun_sub ((((hasDerivAt_id' _).fun_neg.exp.const_add 1).log (by positivity)).const_mul L)
  rw [hder1.deriv, hder2.deriv]
  ring

/-- The logarithm of the apparent prefactor, lne + b Ea, is the approximate activation entropy in units of k, plus g, minus b times the derivative of g with respect to b. -/
theorem log_apparent_prefactor_eq_entropy_add_shift (y L b Ea g lne : ℝ) (hy : 0 < y) (hL : 0 < L) (hb : 0 < b)
    (eEa : Ea = -deriv (fun b ↦ (-2) * log b - L * log (1 + exp (-b)) + y * (1 + log (L / y)) - y * b) b)
    (eg : g = (-2) * log b - L * log (1 + exp (-b)))
    (elne : lne = g + y * (1 + log (L / y)) - y * b) :
    lne + b * Ea = y * (1 + log (L / y)) + g - b * deriv (fun b ↦ (-2) * log b - L * log (1 + exp (-b))) b := by
  subst elne eg eEa
  have hder1 : HasDerivAt (fun b ↦ (-2) * log b - L * log (1 + exp (-b)) + y * (1 + log (L / y)) - y * b) _ b :=
    (((((hasDerivAt_id' _).log (by positivity)).const_mul (-2)).fun_sub ((((hasDerivAt_id' _).fun_neg.exp.const_add 1).log (by positivity)).const_mul L)).add_const (y * (1 + log (L / y)))).fun_sub ((hasDerivAt_id' _).const_mul y)
  have hder2 : HasDerivAt (fun b ↦ (-2) * log b - L * log (1 + exp (-b))) _ b :=
    (((hasDerivAt_id' _).log (by positivity)).const_mul (-2)).fun_sub ((((hasDerivAt_id' _).fun_neg.exp.const_add 1).log (by positivity)).const_mul L)
  rw [hder1.deriv, hder2.deriv]
  ring

end MultiQuantumEmissionFromADeep
